import Mathlib

/-!
# Nickel and proton transport through a cation-exchange membrane

A cation-exchange membrane of thickness w separates two nickel sulfate solutions of equal composition, with concentrations a of H⁺ and b of Ni²⁺. Its fixed negative charge has concentration X, in moles of elementary charge per membrane volume. Anions are excluded, the solutes are ideal, each cation has the same standard chemical potential in solution and membrane, and each face is in equilibrium with its solution. Inside the faces the concentrations are hs for H⁺ and ms for Ni²⁺.

Cations move by diffusion and migration, without volume flow. The potential falls linearly from left to right by V in total, and u = FV/(RT). A cation of charge number z and membrane diffusivity d has concentrations n1 at the left end, n2 at the right end and prof at distance x from the left; J is its steady molar flux density. For H⁺ and Ni²⁺ the diffusivities are p and q, the flux densities JH and JM.
-/

open Real

namespace NickelAndProtonTransportThroughA

/-- For the concentration profile prof, the diffusion flux and the migration flux at any position x > 0 add up to J, the flux given by the two end concentrations. -/
theorem concentration_profile_satisfies_nernst_planck (z u x w n1 n2 d J prof : ℝ) (hz : 0 < z) (hu : 0 < u) (hx : 0 < x) (hw : 0 < w)
    (hn1 : 0 < n1) (hn2 : 0 < n2) (hd : 0 < d) (hne : 1 - exp ((-z) * u) ≠ 0)
    (eJ : J = d / w * z * u * (n1 - n2 * exp ((-z) * u)) / (1 - exp ((-z) * u)))
    (eprof : prof = J * w / (d * z * u) + (n1 - J * w / (d * z * u)) * exp (z * u * x / w)) :
    (-d) * deriv (fun x ↦ d / w * z * u * (n1 - n2 * exp ((-z) * u)) / (1 - exp ((-z) * u)) * w / (d * z * u) + (n1 - d / w * z * u * (n1 - n2 * exp ((-z) * u)) / (1 - exp ((-z) * u)) * w / (d * z * u)) * exp (z * u * x / w)) x + d * z * u / w * prof = J := by
  subst eprof eJ
  have hder : HasDerivAt (fun x ↦ d / w * z * u * (n1 - n2 * exp ((-z) * u)) / (1 - exp ((-z) * u)) * w / (d * z * u) + (n1 - d / w * z * u * (n1 - n2 * exp ((-z) * u)) / (1 - exp ((-z) * u)) * w / (d * z * u)) * exp (z * u * x / w)) _ x :=
    ((((hasDerivAt_id' _).const_mul (z * u)).div_const w).exp.const_mul (n1 - d / w * z * u * (n1 - n2 * exp ((-z) * u)) / (1 - exp ((-z) * u)) * w / (d * z * u))).const_add (d / w * z * u * (n1 - n2 * exp ((-z) * u)) / (1 - exp ((-z) * u)) * w / (d * z * u))
  rw [hder.deriv]
  field_simp
  ring

/-- When the cation has the same concentration n1 at both ends, its flux is d·z·u·n1/w. -/
theorem flux_between_equal_concentrations (z u w n1 d : ℝ) (hz : 0 < z) (hu : 0 < u) (hw : 0 < w) (hn1 : 0 < n1) (hd : 0 < d)
    (hne : 1 - exp ((-z) * u) ≠ 0) :
    d / w * z * u * (n1 - n1 * exp ((-z) * u)) / (1 - exp ((-z) * u)) = d * z * u * n1 / w := by
  grind

/-- The fraction of the current carried by nickel is 4·q·ms/(4·q·ms + p·hs). -/
theorem nickel_current_fraction (a b X q p u w hs JH ms JM : ℝ) (ha : 0 < a) (hb : 0 < b) (hX : 0 < X) (hq : 0 < q)
    (hp : 0 < p) (hu : 0 < u) (hw : 0 < w) (hne : 1 - exp ((-1) * u) ≠ 0)
    (hne1 : 1 - exp ((-2) * u) ≠ 0) (hne2 : 2 * JM + JH ≠ 0) (hne3 : 4 * q * ms + p * hs ≠ 0)
    (ehs : hs = a ^ 2 / (4 * b) * (√(1 + 8 * X * b / a ^ 2) - 1))
    (eJH : JH = p / w * 1 * u * (hs - hs * exp ((-1) * u)) / (1 - exp ((-1) * u)))
    (ems : ms = (X - hs) / 2)
    (eJM : JM = q / w * 2 * u * (ms - ms * exp ((-2) * u)) / (1 - exp ((-2) * u))) :
    2 * JM / (2 * JM + JH) = 4 * q * ms / (4 * q * ms + p * hs) := by
  subst eJM ems eJH ehs
  grind

end NickelAndProtonTransportThroughA
